import Mathlib

/-!
# The hard–soft acid–base exchange with parabolic fragment energies

A base passes q electrons (0≤q≤1) to an acid. Fragment energies are parabolic in electron number, with hardness the full second derivative, so the pair energy relative to separated fragments is −D·q+Sg·q²/2. Here D>0 is the base's chemical potential minus the acid's, and Sg is their summed hardness.

In the hard–soft exchange, two mixed pairs become a hard–hard and a soft–soft pair, all four sharing D. There Sg is the soft–soft sum, a and b are the hard-minus-soft hardness contrasts of the acids and bases respectively, and x=a/Sg, y=b/Sg. For D≤Sg, product minus reactant energy is −(D²/2)·Br, or −(D²/(2Sg))·Fs, where

Br = 1/Sg+1/(Sg+a+b)−1/(Sg+a)−1/(Sg+b),
Fs = 1−1/(1+x)−1/(1+y)+1/(1+x+y).

The fragments have no other interaction, except where point charges ±(1−q)e at separation R add the energy −Jc·(1−q)², with Jc=e²/(4πε₀R).
-/

open Real

namespace TheHardSoftAcidBaseExchange

/-- At the transfer q = D/Sg, the derivative of the hardness term Sg·q²/2 with respect to q equals the chemical potential difference D. -/
theorem hardness_term_slope_equals_driving_force (Sg D : ℝ) (hSg : 0 < Sg) (hD : 0 < D) :
    deriv (fun q ↦ Sg * q ^ 2 / 2) (D / Sg) = D := by
  have hder : HasDerivAt (fun q ↦ Sg * q ^ 2 / 2) _ (D / Sg) :=
    (((hasDerivAt_id' _).fun_pow 2).const_mul Sg).div_const 2
  rw [hder.deriv]
  grind

/-- At the transfer q = D/Sg, the pair energy −D·q + Sg·q²/2 equals −D²/(2Sg). -/
theorem pair_energy_at_stationary_transfer (Sg D : ℝ) (hSg : 0 < Sg) (hD : 0 < D) :
    (-D) * (D / Sg) + Sg * (D / Sg) ^ 2 / 2 = (-D ^ 2) / (2 * Sg) := by
  field_simp
  ring

/-- For a positive soft–soft hardness sum and positive contrasts, the bracket Br of the exchange energy equals a·b·(2Sg + a + b) divided by the product of the four pairs' hardness sums. -/
theorem exchange_bracket_factored (Sg a b Br : ℝ) (hSg : 0 < Sg) (ha : 0 < a) (hb : 0 < b)
    (eBr : Br = 1 / Sg + 1 / (Sg + a + b) - 1 / (Sg + a) - 1 / (Sg + b)) :
    Br = a * b * (2 * Sg + a + b) / (Sg * (Sg + a) * (Sg + b) * (Sg + a + b)) := by
  subst eBr
  field_simp
  ring

/-- The hardness sum Sg + a of the hard acid with the soft base is the weighted mean of the soft–soft sum Sg and the hard–hard sum Sg + a + b, with weights b/(a + b) and a/(a + b). -/
theorem mixed_pair_hardness_sum_is_weighted_mean (Sg a b : ℝ) (hSg : 0 < Sg) (ha : 0 < a) (hb : 0 < b) :
    (b * Sg + a * (Sg + a + b)) / (a + b) = Sg + a := by
  field_simp
  ring

/-- With contrasts a = x·Sg and b = y·Sg, the bracket of the exchange energy multiplied by Sg equals Fs, a function of x and y alone. -/
theorem scaled_exchange_bracket_depends_on_reduced_contrasts (x y Sg Fs : ℝ) (hx : 0 < x) (hy : 0 < y) (hSg : 0 < Sg)
    (eFs : Fs = 1 - 1 / (1 + x) - 1 / (1 + y) + 1 / (1 + x + y)) :
    Sg * (1 / Sg + 1 / (Sg + x * Sg + y * Sg) - 1 / (Sg + x * Sg) - 1 / (Sg + y * Sg)) = Fs := by
  subst eFs
  field_simp
  ring

/-- The bracket Br equals the soft acid's term b/(Sg·(Sg + b)) minus the hard acid's term b/((Sg + a)(Sg + a + b)). -/
theorem exchange_bracket_grouped_by_acid (Sg a b Br : ℝ) (hSg : 0 < Sg) (ha : 0 < a) (hb : 0 < b)
    (eBr : Br = 1 / Sg + 1 / (Sg + a + b) - 1 / (Sg + a) - 1 / (Sg + b)) :
    Br = b / (Sg * (Sg + b)) - b / ((Sg + a) * (Sg + a + b)) := by
  subst eBr
  field_simp
  ring

/-- For positive reduced contrasts, Fs equals the soft acid's term y/(1 + y) minus the hard acid's term y/((1 + x)(1 + x + y)). -/
theorem reduced_exchange_factor_grouped_by_acid (x y Fs : ℝ) (hx : 0 < x) (hy : 0 < y)
    (eFs : Fs = 1 - 1 / (1 + x) - 1 / (1 + y) + 1 / (1 + x + y)) :
    Fs = y / (1 + y) - y / ((1 + x) * (1 + x + y)) := by
  subst eFs
  field_simp
  ring

/-- The pair energy at full transfer q = 1, namely −D + Sg/2, minus the stationary value −D²/(2Sg) equals (D − Sg)²/(2Sg). -/
theorem full_transfer_energy_minus_stationary_energy (Sg D : ℝ) (hSg : 0 < Sg) (hD : 0 < D) :
    (-D) + Sg / 2 + D ^ 2 / (2 * Sg) = (D - Sg) ^ 2 / (2 * Sg) := by
  field_simp
  ring

/-- Adding the Coulomb attraction −Jc·(1 − q)² to the pair energy gives the constant −Jc plus a pair energy of the same form, with D replaced by D − 2Jc and Sg by Sg − 2Jc. -/
theorem coulomb_term_shifts_driving_force_and_hardness_sum (q Sg D Jc : ℝ) (hq : 0 < q) (hSg : 0 < Sg) (hD : 0 < D) (hJc : 0 < Jc) :
    (-D) * q + Sg * q ^ 2 / 2 - Jc * (1 - q) ^ 2 = (-Jc) - (D - 2 * Jc) * q + (Sg - 2 * Jc) * q ^ 2 / 2 := by
  ring

end TheHardSoftAcidBaseExchange
